import Mathlib

/-!
# Misfit energy slope and Peierls stress sensitivity of a screw dislocation

A straight screw dislocation in SrTiO₃, treated as elastically isotropic, has a Burgers vector of length b and glides through a lattice of period a′ along its direction of advance. K is the shear modulus. The restoring stress across the glide plane is sinusoidal in the misfit, with period b and amplitude τ_max. The core has an arctangent profile of half-width ζ and is shifted rigidly by u; its misfit energy is sampled at one atomic row per period.

In deriv_misfit_energy_core_position, x = 2πu/a′ and z = 2πζ/a′, and the function differentiated is the misfit energy per length of line divided by Kb²/(4π).

In log_sensitivity_wide_core_peierls_stress, x = Kb/a′ and z = τ_max, and x · exp(−x/(2z)) is the wide-core formula for the Peierls stress.
-/

open Real

namespace MisfitEnergySlopeAndPeierlsStress

/-- The derivative of the scaled misfit energy sinh z/(cosh z − cos x) with respect to the scaled core position x is −sinh z · sin x/(cosh z − cos x)², for positive x and z. -/
theorem deriv_misfit_energy_core_position (x z : ℝ) (hx : 0 < x) (hz : 0 < z) (hne : cosh z - cos x ≠ 0)
    (hne1 : (cosh z - cos x) ^ 2 ≠ 0) :
    deriv (fun x ↦ sinh z / (cosh z - cos x)) x = (-sinh z) * sin x / (cosh z - cos x) ^ 2 := by
  have hder : HasDerivAt (fun x ↦ sinh z / (cosh z - cos x)) _ x :=
    (hasDerivAt_const _ (sinh z)).fun_div ((hasDerivAt_id' _).cos.const_sub (cosh z)) hne
  rw [hder.deriv]
  ring

/-- For the wide-core Peierls stress x · exp(−x/(2z)), the restoring-stress amplitude z times the derivative of the logarithm of the Peierls stress with respect to z equals x/(2z), for positive x and z. -/
theorem log_sensitivity_wide_core_peierls_stress (x z : ℝ) (hx : 0 < x) (hz : 0 < z) :
    z * deriv (fun z ↦ log (x * exp ((-x) / (2 * z)))) z = x / (2 * z) := by
  have hder : HasDerivAt (fun z ↦ log (x * exp ((-x) / (2 * z)))) _ z :=
    (((hasDerivAt_const _ (-x)).fun_div ((hasDerivAt_id' _).const_mul 2) (by positivity)).exp.const_mul x).log (by positivity)
  rw [hder.deriv]
  field_simp
  ring

end MisfitEnergySlopeAndPeierlsStress
